import Mathlib

/-!
# Solute trapping and the stability of a planar solidification front

A dilute melt of concentration Cy freezes isothermally at speed Vy; solute diffuses only in the liquid (coefficient Dy, distance z from the front). The partition coefficient is k0 at equilibrium and kk on the moving front; continuous-growth trapping gives it as kw = (k0+w)/(1+w), w being Vy over the diffusive speed. It and the liquidus slope m stay frozen when the front is corrugated.

Gc is the planar concentration gradient at the front, e1 the front's displacement, and camp the first-order change of liquid interface concentration per unit displacement. The disturbance has wave number qdim, decay constant py or pdim into the liquid, and growth rate sy or sdim. In reduced form, Qy = qdim·Dy/Vy, uy = pdim·Dy/Vy − 1, sred = sdim·Dy/Vy². With Gibbs–Thomson coefficient Γ, Ay = Γ·Vy·kk/(Dy·|m|·Cy·(1−kk)). At zero growth rate the dispersion function is Ay·Qy² minus the solute term (Qy²−uy²)/(uy+kk).
-/

open Real

namespace SoluteTrappingAndTheStabilityOf

/-- The partition coefficient kw = (k0 + w)/(1 + w) satisfies the reduced solute balance at the interface, w(1 − kw) = kw − k0. -/
theorem trapping_law_satisfies_interface_balance (k0 w kw : ℝ) (hk0 : 0 < k0) (hw : 0 < w) (ekw : kw = (k0 + w) / (1 + w)) :
    w * (1 - kw) = kw - k0 := by
  subst ekw
  field_simp
  ring

/-- Under the trapping law, the fraction of solute that the front rejects is 1 − kw = (1 − k0)/(1 + w). -/
theorem rejected_fraction_eq (k0 w kw : ℝ) (hk0 : 0 < k0) (hw : 0 < w) (ekw : kw = (k0 + w) / (1 + w)) :
    1 - kw = (1 - k0) / (1 + w) := by
  subst ekw
  field_simp
  ring

/-- The factor 1 − kk + kk·ln(kk/k0), to which the kinetic liquidus slope is proportional, has the derivative ln(kk/k0) with respect to kk. -/
theorem deriv_liquidus_slope_factor (kk k0 : ℝ) (hkk : 0 < kk) (hk0 : 0 < k0) :
    deriv (fun kk ↦ 1 - kk + kk * log (kk / k0)) kk = log (kk / k0) := by
  have hder : HasDerivAt (fun kk ↦ 1 - kk + kk * log (kk / k0)) _ kk :=
    ((hasDerivAt_id' _).const_sub 1).fun_add ((hasDerivAt_id' _).fun_mul (((hasDerivAt_id' _).div_const k0).log (by positivity)))
  rw [hder.deriv]
  field_simp
  ring

/-- The steady concentration profile Cy·[1 + ((1 − kk)/kk)·exp(−Vy·z/Dy)] has the gradient Gc = −(1 − kk)·Vy·Cy/(kk·Dy) at the front z = 0. -/
theorem planar_profile_gradient_at_front (kk Dy Vy Cy Gc : ℝ) (hkk : 0 < kk) (hDy : 0 < Dy) (hVy : 0 < Vy) (hCy : 0 < Cy)
    (eGc : Gc = (-(1 - kk)) * Vy * Cy / (kk * Dy)) :
    deriv (fun z ↦ Cy * (1 + (1 - kk) / kk * exp ((-Vy) * z / Dy))) 0 = Gc := by
  subst eGc
  have hder : HasDerivAt (fun z ↦ Cy * (1 + (1 - kk) / kk * exp ((-Vy) * z / Dy))) _ 0 :=
    (((((hasDerivAt_id' _).const_mul (-Vy)).div_const Dy).exp.const_mul ((1 - kk) / kk)).const_add 1).const_mul Cy
  rw [hder.deriv]
  simp
  ring

/-- Let camp = Gc·(py − Vy/Dy − sy/Vy)/(py − (1 − kk)·Vy/Dy), with py and sy positive and the denominator nonzero. The steady profile plus a disturbance of amplitude e1·(camp − Gc) decaying as exp(−py·z), evaluated at the displaced front z = e1, has the derivative camp with respect to e1 at e1 = 0. -/
theorem first_order_concentration_change_at_displaced_front (kk Dy Vy Cy py sy Gc camp : ℝ) (hkk : 0 < kk) (hDy : 0 < Dy) (hVy : 0 < Vy)
    (hCy : 0 < Cy) (hpy : 0 < py) (hsy : 0 < sy) (hne : py - (1 - kk) * Vy / Dy ≠ 0)
    (eGc : Gc = (-(1 - kk)) * Vy * Cy / (kk * Dy))
    (ecamp : camp = Gc * (py - Vy / Dy - sy / Vy) / (py - (1 - kk) * Vy / Dy)) :
    deriv (fun e1 ↦ Cy * (1 + (1 - kk) / kk * exp ((-Vy) * e1 / Dy)) + e1 * ((-(1 - kk)) * Vy * Cy / (kk * Dy) * (py - Vy / Dy - sy / Vy) / (py - (1 - kk) * Vy / Dy) - (-(1 - kk)) * Vy * Cy / (kk * Dy)) * exp ((-py) * e1)) 0 = camp := by
  subst ecamp eGc
  have hder : HasDerivAt (fun e1 ↦ Cy * (1 + (1 - kk) / kk * exp ((-Vy) * e1 / Dy)) + e1 * ((-(1 - kk)) * Vy * Cy / (kk * Dy) * (py - Vy / Dy - sy / Vy) / (py - (1 - kk) * Vy / Dy) - (-(1 - kk)) * Vy * Cy / (kk * Dy)) * exp ((-py) * e1)) _ 0 :=
    ((((((hasDerivAt_id' _).const_mul (-Vy)).div_const Dy).exp.const_mul ((1 - kk) / kk)).const_add 1).const_mul Cy).fun_add (((hasDerivAt_id' _).mul_const ((-(1 - kk)) * Vy * Cy / (kk * Dy) * (py - Vy / Dy - sy / Vy) / (py - (1 - kk) * Vy / Dy) - (-(1 - kk)) * Vy * Cy / (kk * Dy))).fun_mul ((hasDerivAt_id' _).const_mul (-py)).exp)
  rw [hder.deriv]
  simp
  ring

/-- If the reduced variables obey sred = uy(uy + 1) − Qy², the dimensional ones obey sdim = Dy(pdim² − qdim²) − Vy·pdim, the relation that the diffusion equation imposes on the disturbance. -/
theorem reduced_diffusion_relation_gives_dimensional_form (Dy Vy Qy uy pdim qdim sred sdim : ℝ) (hDy : 0 < Dy) (hVy : 0 < Vy) (hQy : 0 < Qy)
    (huy : 0 < uy) (epdim : pdim = (uy + 1) * Vy / Dy) (eqdim : qdim = Qy * Vy / Dy)
    (esred : sred = uy * (uy + 1) - Qy ^ 2) (esdim : sdim = sred * Vy ^ 2 / Dy) :
    Dy * (pdim ^ 2 - qdim ^ 2) - Vy * pdim = sdim := by
  subst esdim esred eqdim epdim
  field_simp
  ring

/-- For positive real kk, Qy and uy, the solute term (Qy² − uy²)/(uy + kk) equals kk − uy + (Qy² − kk²)/(uy + kk). -/
theorem solute_term_decomposition (kk Qy uy : ℝ) (hkk : 0 < kk) (hQy : 0 < Qy) (huy : 0 < uy) :
    (Qy ^ 2 - uy ^ 2) / (uy + kk) = kk - uy + (Qy ^ 2 - kk ^ 2) / (uy + kk) := by
  field_simp
  ring

/-- For positive kk, Qy and uy, the derivative of the solute term with respect to uy at fixed Qy and kk is −(uy² + 2·uy·kk + Qy²)/(uy + kk)². -/
theorem deriv_solute_term (kk Qy uy : ℝ) (hkk : 0 < kk) (hQy : 0 < Qy) (huy : 0 < uy) :
    deriv (fun uy ↦ (Qy ^ 2 - uy ^ 2) / (uy + kk)) uy = (-(uy ^ 2 + 2 * uy * kk + Qy ^ 2)) / (uy + kk) ^ 2 := by
  have hder : HasDerivAt (fun uy ↦ (Qy ^ 2 - uy ^ 2) / (uy + kk)) _ uy :=
    (((hasDerivAt_id' _).fun_pow 2).const_sub (Qy ^ 2)).fun_div ((hasDerivAt_id' _).add_const kk) (by positivity)
  rw [hder.deriv]
  ring

/-- At zero growth rate, where the reduced wave number is √(uy(1 + uy)), the dispersion function factors as uy(1 + uy)·[Ay − 1/((1 + uy)(uy + kk))]. -/
theorem dispersion_function_factors_at_zero_growth_rate (kk uy Ay : ℝ) (hkk : 0 < kk) (huy : 0 < uy) (hAy : 0 < Ay) :
    Ay * (√(uy * (1 + uy))) ^ 2 - ((√(uy * (1 + uy))) ^ 2 - uy ^ 2) / (uy + kk) = uy * (1 + uy) * (Ay - 1 / ((1 + uy) * (uy + kk))) := by
  field_simp
  rw [Real.sq_sqrt (by positivity)]
  ring

/-- Under the trapping law, the factor kw²/(1 − kw), which enters the concentration limit for a stable planar front, equals (k0 + w)²/((1 − k0)(1 + w)) when the denominators are nonzero. -/
theorem partition_factor_of_concentration_limit (k0 w kw : ℝ) (hk0 : 0 < k0) (hw : 0 < w) (hne : 1 - kw ≠ 0)
    (hne1 : (1 - k0) * (1 + w) ≠ 0) (ekw : kw = (k0 + w) / (1 + w)) :
    kw ^ 2 / (1 - kw) = (k0 + w) ^ 2 / ((1 - k0) * (1 + w)) := by
  subst ekw
  field_simp
  ring

/-- The derivative of the partition coefficient (k0 + w)/(1 + w) with respect to the reduced speed w is (1 − kw)/(1 + w). -/
theorem deriv_partition_coefficient_wrt_reduced_speed (k0 w kw : ℝ) (hk0 : 0 < k0) (hw : 0 < w) (ekw : kw = (k0 + w) / (1 + w)) :
    deriv (fun w ↦ (k0 + w) / (1 + w)) w = (1 - kw) / (1 + w) := by
  subst ekw
  have hder : HasDerivAt (fun w ↦ (k0 + w) / (1 + w)) _ w :=
    ((hasDerivAt_id' _).const_add k0).fun_div ((hasDerivAt_id' _).const_add 1) (by positivity)
  rw [hder.deriv]
  field_simp

end SoluteTrappingAndTheStabilityOf
